import Mathlib

/-!
# Hole current in the wide base of an IGBT at high injection

The n-type drift layer of an n-channel IGBT is the base of a pnp transistor. Its neutral part runs from the emitter junction at x = 0 to the collector depletion edge at x = w. At high injection, electrons and holes have the same density p, with gradient g = dp/dx, here taken positive. Mobilities are constant and obey the Einstein relation. J is the total current density, positive along +x, q the elementary charge, mua the electron mobility, mub the hole mobility, VT the thermal voltage k_BT/q and Ef the electric field. For the hole profile, the hole current density is th·J − q·D·dp/dx, where th is the dimensionless coefficient of J, D the diffusion coefficient in the gradient term and L the diffusion length.
-/

open Real

namespace HoleCurrentInTheWideBase

/-- With the stated electric field, the drift and diffusion current densities of electrons and holes at equal density add up to the total current density J. -/
theorem electron_and_hole_currents_sum_to_total_current (q J mua mub p g VT Ef : ℝ) (hq : 0 < q) (hJ : 0 < J) (hmua : 0 < mua) (hmub : 0 < mub)
    (hp : 0 < p) (hg : 0 < g) (hVT : 0 < VT)
    (eEf : Ef = (J - q * VT * (mua - mub) * g) / (q * (mua + mub) * p)) :
    q * mua * p * Ef + q * mua * VT * g + q * mub * p * Ef - q * mub * VT * g = J := by
  subst eEf
  field_simp
  ring

/-- With the stated electric field, the hole drift and diffusion currents add up to J/(1 + mua/mub) minus a gradient term. The coefficient in that term is q times the ambipolar diffusion coefficient 2·VT·mua·mub/(mua + mub). -/
theorem hole_current_with_ambipolar_diffusion (q J mua mub p g VT Ef : ℝ) (hq : 0 < q) (hJ : 0 < J) (hmua : 0 < mua) (hmub : 0 < mub)
    (hp : 0 < p) (hg : 0 < g) (hVT : 0 < VT)
    (eEf : Ef = (J - q * VT * (mua - mub) * g) / (q * (mua + mub) * p)) :
    q * mub * p * Ef - q * mub * VT * g = J / (1 + mua / mub) - q * (2 * VT * mua * mub / (mua + mub)) * g := by
  subst eEf
  field_simp
  ring

/-- For the stated hyperbolic-sine profile of the hole density, the hole current density at the emitter junction x = 0 equals the total current density J. -/
theorem hole_current_at_emitter_eq_total_current (w L D q J th : ℝ) (hw : 0 < w) (hL : 0 < L) (hD : 0 < D) (hq : 0 < q) (hJ : 0 < J)
    (hth : 0 < th) :
    th * J - q * D * deriv (fun x ↦ (1 - th) * J * L / (q * D) * sinh ((w - x) / L) / cosh (w / L)) 0 = J := by
  have hder : HasDerivAt (fun x ↦ (1 - th) * J * L / (q * D) * sinh ((w - x) / L) / cosh (w / L)) _ 0 :=
    ((((hasDerivAt_id' _).const_sub w).div_const L).sinh.const_mul ((1 - th) * J * L / (q * D))).div_const (cosh (w / L))
  rw [hder.deriv]
  field_simp
  ring

end HoleCurrentInTheWideBase
